import Mathlib

/-!
# Fluorine density rise at the end point of a polysilicon etch

A plasma etches a polysilicon film that consumes F atoms, in a well-mixed reactor of volume Vv. The film has open area Aa and takes up a net flux kk times the F density. Gs is the number of F atoms produced per volume and time, Ls the loss rate per F atom through all other channels; both stay the same when the film clears, and the layer below consumes no F. The stationary densities are nb before and na after clearing; nt is the density at time t after sudden clearing of the whole film.

kfull is the film coefficient for arriving and returning half-Maxwellians of equal temperature, gm the consumption probability per impact, vb the mean thermal speed.

For slow clearing, s is the cleared fraction of the open area, rs the relative density rise over nb, and x its final value, kk·Aa/(Vv·Ls).
-/

open Real

namespace FluorineDensityRiseAtTheEnd

/-- The two-stream film coefficient gm·vb/(2(2 − gm)) equals the small-probability form gm·vb/4 divided by 1 − gm/2. -/
theorem film_coefficient_eq_small_gamma_form_over_correction (gm vb kfull : ℝ) (hgm : 0 < gm) (hvb : 0 < vb) (hne : 2 * (2 - gm) ≠ 0)
    (hne1 : 1 - gm / 2 ≠ 0) (ekfull : kfull = gm * vb / (2 * (2 - gm))) :
    kfull = gm * vb / 4 / (1 - gm / 2) := by
  subst ekfull
  field_simp
  ring

/-- The small-probability form gm·vb/4 lies below the two-stream film coefficient by the fraction gm/2 of the latter. -/
theorem small_gamma_form_relative_shortfall (gm vb kfull : ℝ) (hgm : 0 < gm) (hvb : 0 < vb) (hne : 2 * (2 - gm) ≠ 0)
    (hne1 : kfull ≠ 0) (ekfull : kfull = gm * vb / (2 * (2 - gm))) :
    1 - gm * vb / 4 / kfull = gm / 2 := by
  subst ekfull
  field_simp
  ring

/-- The stationary F density rises on clearing by the fraction kk·Aa/(Vv·Ls) of its value before clearing. -/
theorem relative_density_rise_after_clearing (Gs Ls kk Aa Vv na nb : ℝ) (hGs : 0 < Gs) (hLs : 0 < Ls) (hkk : 0 < kk) (hAa : 0 < Aa)
    (hVv : 0 < Vv) (ena : na = Gs / Ls) (enb : nb = Gs / (Ls + kk * Aa / Vv)) :
    na / nb - 1 = kk * Aa / (Vv * Ls) := by
  subst enb ena
  field_simp
  ring

/-- After sudden clearing, the exponential expression for the F density satisfies the balance without film: its time derivative equals production Gs minus loss Ls·nt. -/
theorem density_after_clearing_satisfies_balance (Gs Ls kk Aa Vv t na nb nt : ℝ) (hGs : 0 < Gs) (hLs : 0 < Ls) (hkk : 0 < kk)
    (hAa : 0 < Aa) (hVv : 0 < Vv) (ht : 0 < t) (ena : na = Gs / Ls)
    (enb : nb = Gs / (Ls + kk * Aa / Vv)) (ent : nt = na - (na - nb) * exp ((-Ls) * t)) :
    deriv (fun t ↦ Gs / Ls - (Gs / Ls - Gs / (Ls + kk * Aa / Vv)) * exp ((-Ls) * t)) t = Gs - Ls * nt := by
  subst ent enb ena
  have hder : HasDerivAt (fun t ↦ Gs / Ls - (Gs / Ls - Gs / (Ls + kk * Aa / Vv)) * exp ((-Ls) * t)) _ t :=
    (((hasDerivAt_id' _).const_mul (-Ls)).exp.const_mul (Gs / Ls - Gs / (Ls + kk * Aa / Vv))).const_sub (Gs / Ls)
  rw [hder.deriv]
  field_simp
  ring

/-- At time zero, the exponential expression for the F density equals the stationary density before clearing. -/
theorem density_after_clearing_initial_value (Gs Ls kk Aa Vv nb : ℝ) (hGs : 0 < Gs) (hLs : 0 < Ls) (hkk : 0 < kk) (hAa : 0 < Aa)
    (hVv : 0 < Vv) (enb : nb = Gs / (Ls + kk * Aa / Vv)) :
    Gs / Ls - (Gs / Ls - Gs / (Ls + kk * Aa / Vv)) * exp ((-Ls) * 0) = nb := by
  subst enb
  norm_num

/-- The ratio (1 + x)/(1 + x(1 − s)) of the stationary F density at cleared fraction s to that before clearing, minus one, equals the relative rise x·s/(1 + x(1 − s)). -/
theorem relative_rise_of_partly_cleared_film (x s rs : ℝ) (hx : 0 < x) (hs : 0 < s) (hne : 1 + x * (1 - s) ≠ 0)
    (ers : rs = x * s / (1 + x * (1 - s))) :
    (1 + x) / (1 + x * (1 - s)) - 1 = rs := by
  subst ers
  field_simp
  ring

/-- The derivative of the relative rise with respect to the cleared fraction s is x(1 + x)/(1 + x(1 − s))². -/
theorem deriv_relative_rise_wrt_cleared_fraction (x s : ℝ) (hx : 0 < x) (hs : 0 < s) (hne : 1 + x * (1 - s) ≠ 0)
    (hne1 : (1 + x * (1 - s)) ^ 2 ≠ 0) :
    deriv (fun s ↦ x * s / (1 + x * (1 - s))) s = x * (1 + x) / (1 + x * (1 - s)) ^ 2 := by
  have hder : HasDerivAt (fun s ↦ x * s / (1 + x * (1 - s))) _ s :=
    ((hasDerivAt_id' _).const_mul x).fun_div ((((hasDerivAt_id' _).const_sub 1).const_mul x).const_add 1) hne
  rw [hder.deriv]
  ring

end FluorineDensityRiseAtTheEnd
